import Mathlib

/-!
# Capillary contraction of a porous film: elastic moduli and slopes of the thickness strain

An isotropic, linearly poroelastic film on a rigid substrate is filled with incompressible liquid in equilibrium with an ideal vapour. Its drained constants are the Lamé constants lam and Gs, bulk modulus Kb, Poisson's ratio nus and uniaxial-strain modulus Ms (also written Mv). Rs is the gas constant, Ts the temperature, Vs the liquid's molar volume, Psat the saturation pressure, xs the relative vapour pressure, and y = ln xs.

The following formulas are premises. Neglecting the vapour's surface load, the Kelvin relation and Biot's law give the thickness strain from saturation, bs·Rs·Ts·ln(xs)/(Vs·Mv), negative for contraction. For a homogeneous skeleton solid of bulk modulus Kₛ, the Biot coefficient is bs = 1−kap·Mv, with kap = (1+nus)/[3(1−nus)Kₛ]. A sealed dry film feels only the vapour load and has thickness strain Psat·(1−xs)/Mv.
-/

open Real

namespace CapillaryContractionOfAPorousFilm

/-- With the uniaxial-strain modulus Ms = lam + 2·Gs and Poisson's ratio nus = lam/[2(lam + Gs)], the first Lamé constant equals Ms·nus/(1 − nus). -/
theorem lame_constant_from_uniaxial_modulus_and_poisson_ratio (lam Gs Ms nus : ℝ) (hlam : 0 < lam) (hGs : 0 < Gs) (hne : 1 - nus ≠ 0)
    (eMs : Ms = lam + 2 * Gs) (enus : nus = lam / (2 * (lam + Gs))) :
    lam = Ms * nus / (1 - nus) := by
  subst enus eMs
  grind

/-- The bulk modulus Kb = lam + 2·Gs/3 equals Ms·(1 + nus)/[3(1 − nus)], where the uniaxial-strain modulus Ms and Poisson's ratio nus are given by the same Lamé constants. -/
theorem bulk_modulus_from_uniaxial_modulus_and_poisson_ratio (lam Gs Kb Ms nus : ℝ) (hlam : 0 < lam) (hGs : 0 < Gs) (hne : 3 * (1 - nus) ≠ 0)
    (eKb : Kb = lam + 2 * Gs / 3) (eMs : Ms = lam + 2 * Gs)
    (enus : nus = lam / (2 * (lam + Gs))) :
    Kb = Ms * (1 + nus) / (3 * (1 - nus)) := by
  subst enus eMs eKb
  grind

/-- For the liquid-filled film, xs times the derivative of the thickness strain with respect to xs, which is the slope against ln xs, equals bs·Rs·Ts/(Vs·Mv) at every positive xs. -/
theorem filled_film_strain_slope_against_log_relative_pressure (Rs Ts Vs bs Mv xs : ℝ) (hRs : 0 < Rs) (hTs : 0 < Ts) (hVs : 0 < Vs) (hbs : 0 < bs)
    (hMv : 0 < Mv) (hxs : 0 < xs) :
    xs * deriv (fun xs ↦ bs * Rs * Ts * log xs / (Vs * Mv)) xs = bs * Rs * Ts / (Vs * Mv) := by
  have hder : HasDerivAt (fun xs ↦ bs * Rs * Ts * log xs / (Vs * Mv)) _ xs :=
    (((hasDerivAt_id' _).log (by positivity)).const_mul (bs * Rs * Ts)).div_const (Vs * Mv)
  rw [hder.deriv]
  field_simp

/-- At fixed kap, the factor bs/Mv = (1 − kap·Mv)/Mv in the filled film's strain has logarithmic derivative −1/(1 − kap·Mv) with respect to ln Mv. This is minus the reciprocal of the Biot coefficient, which is assumed nonzero. -/
theorem log_derivative_of_biot_coefficient_over_modulus (Mv kap : ℝ) (hMv : 0 < Mv) (hkap : 0 < kap) (hne : (1 - kap * Mv) / Mv ≠ 0)
    (hne1 : 1 - kap * Mv ≠ 0) :
    Mv * deriv (fun Mv ↦ (1 - kap * Mv) / Mv) Mv / ((1 - kap * Mv) / Mv) = (-1) / (1 - kap * Mv) := by
  have hder : HasDerivAt (fun Mv ↦ (1 - kap * Mv) / Mv) _ Mv :=
    (((hasDerivAt_id' _).const_mul kap).const_sub 1).fun_div (hasDerivAt_id' _) (by positivity)
  rw [hder.deriv]
  field_simp
  ring

/-- The thickness strain Psat·(1 − exp y)/Mv of the sealed film has derivative −Psat·exp(y)/Mv with respect to y, the logarithm of the relative vapour pressure. -/
theorem sealed_film_strain_slope_against_log_relative_pressure (Psat Mv y : ℝ) (hPsat : 0 < Psat) (hMv : 0 < Mv) :
    deriv (fun y ↦ Psat * (1 - exp y) / Mv) y = (-Psat) * exp y / Mv := by
  have hder : HasDerivAt (fun y ↦ Psat * (1 - exp y) / Mv) _ y :=
    (((hasDerivAt_id' _).exp.const_sub 1).const_mul Psat).div_const Mv
  rw [hder.deriv]
  ring

end CapillaryContractionOfAPorousFilm
